import Mathlib

/-!
# The carbon-free and oxide-free window of a metal in CO–CO₂ gas

An ideal CO–CO₂ gas over a metal M can deposit carbon, (B) 2CO ⇌ C + CO₂, or oxidise the metal, (O) νM + CO₂ ⇌ MνO + CO; solids are pure. Pressures are in units of the standard pressure. Pz is the combined CO and CO₂ pressure; rr is the ratio p(CO₂)/p(CO), taken at carbon saturation in the last two theorems. Ks is the equilibrium constant of (B), rs the reciprocal equilibrium constant of (O). Some composition is undersaturated in both carbon and oxide when Pz is below P* = rs(1+rs)/Ks. Ts is the temperature; hb1, sb1 are the standard enthalpy and entropy of (B), and ho1, so1 those of (O), all divided by the gas constant and assumed temperature-independent. A carbonyl feed supplies ks moles of CO, with qs moles of CO₂ added.
-/

open Real

namespace TheCarbonFreeAndOxideFree

/-- With p(CO) = Pz/(1 + rr) and p(CO₂) = Pz·rr/(1 + rr), the carbon activity Ks·p(CO)²/p(CO₂) equals Ks·Pz/(rr(1 + rr)). -/
theorem carbon_activity_from_combined_pressure_and_ratio (rr Pz Ks : ℝ) (hrr : 0 < rr) (hPz : 0 < Pz) (hKs : 0 < Ks) :
    Ks * (Pz / (1 + rr)) ^ 2 / (Pz * rr / (1 + rr)) = Ks * Pz / (rr * (1 + rr)) := by
  field_simp

/-- The denominator rr(1 + rr) of the carbon activity has the derivative 1 + 2·rr with respect to the ratio rr. -/
theorem deriv_carbon_activity_denominator (rr : ℝ) (hrr : 0 < rr) :
    deriv (fun rr ↦ rr * (1 + rr)) rr = 1 + 2 * rr := by
  have hder : HasDerivAt (fun rr ↦ rr * (1 + rr)) _ rr :=
    (hasDerivAt_id' _).fun_mul ((hasDerivAt_id' _).const_add 1)
  rw [hder.deriv]
  ring

/-- At the combined pressure P* and the CO₂/CO ratio rs, the CO partial pressure P*/(1 + rs) equals rs/Ks. -/
theorem co_pressure_at_window_limit (Ks rs : ℝ) (hKs : 0 < Ks) (hrs : 0 < rs) :
    rs * (1 + rs) / Ks / (1 + rs) = rs / Ks := by
  field_simp

/-- At the combined pressure P* and the CO₂/CO ratio rs, the CO₂ partial pressure rs·P*/(1 + rs) equals rs²/Ks. -/
theorem co2_pressure_at_window_limit (Ks rs : ℝ) (hKs : 0 < Ks) (hrs : 0 < rs) :
    rs * (rs * (1 + rs) / Ks) / (1 + rs) = rs ^ 2 / Ks := by
  field_simp

/-- With rs = exp(ho1/Ts − so1) and Ks = exp(−hb1/Ts + sb1), for constant reaction enthalpies and entropies, the derivative of ln P* with respect to the temperature Ts is −(hb1 + ho1·(1 + 2·rs)/(1 + rs))/Ts². -/
theorem temperature_derivative_of_log_limit_pressure (Ts hb1 sb1 ho1 so1 : ℝ) (hTs : 0 < Ts) :
    deriv (fun Ts ↦ log (exp (ho1 / Ts - so1) * (1 + exp (ho1 / Ts - so1)) / exp ((-hb1) / Ts + sb1))) Ts = (-(hb1 + ho1 * (1 + 2 * exp (ho1 / Ts - so1)) / (1 + exp (ho1 / Ts - so1)))) / Ts ^ 2 := by
  have hder : HasDerivAt (fun Ts ↦ log (exp (ho1 / Ts - so1) * (1 + exp (ho1 / Ts - so1)) / exp ((-hb1) / Ts + sb1))) _ Ts :=
    (((((hasDerivAt_const _ ho1).fun_div (hasDerivAt_id' _) (by positivity)).sub_const so1).exp.fun_mul ((((hasDerivAt_const _ ho1).fun_div (hasDerivAt_id' _) (by positivity)).sub_const so1).exp.const_add 1)).fun_div (((hasDerivAt_const _ (-hb1)).fun_div (hasDerivAt_id' _) (by positivity)).add_const sb1).exp (by positivity)).log (by positivity)
  rw [hder.deriv]
  field_simp
  ring

/-- When (B) advances by ξ = (ks·rr − qs)/(1 + 2·rr) moles from the feed, the CO₂/CO ratio (qs + ξ)/(ks − 2ξ) equals the carbon-saturation ratio rr, provided the remaining amount of CO is nonzero. -/
theorem carbon_yield_gives_saturation_ratio (rr ks qs : ℝ) (hrr : 0 < rr) (hks : 0 < ks) (hqs : 0 < qs)
    (hne : ks - 2 * (ks * rr - qs) / (1 + 2 * rr) ≠ 0) :
    (qs + (ks * rr - qs) / (1 + 2 * rr)) / (ks - 2 * (ks * rr - qs) / (1 + 2 * rr)) = rr := by
  grind

/-- When (B) advances by ξ = (ks·rr − qs)/(1 + 2·rr) moles from the feed, with rr the carbon-saturation ratio, the remaining amount of CO, ks − 2ξ, equals (ks + 2·qs)/(1 + 2·rr). -/
theorem co_remaining_at_carbon_saturation (rr ks qs : ℝ) (hrr : 0 < rr) (hks : 0 < ks) (hqs : 0 < qs) :
    ks - 2 * (ks * rr - qs) / (1 + 2 * rr) = (ks + 2 * qs) / (1 + 2 * rr) := by
  field_simp
  ring

end TheCarbonFreeAndOxideFree
